import Mathlib

/-!
# Torque between two weakly birefringent plates across a vacuum gap

Two thick uniaxial plates with in-plane optic axes at relative angle theta face each other across a vacuum gap of width g. Their permittivities along and across the axis are p1, s1 and p2, s2 (static values wherever u appears). At imaginary frequency ξ each is assumed to follow ε = 1 + [ε(0) − 1]/(1 + u²), with u = ξ/ω₀ and a common resonance frequency ω₀. For a potential with in-plane wavevector at angle phi to its axis, plate 1 has effective permittivity ef1 and reflection coefficient ra (reflected amplitude −ra).

The non-retarded Lifshitz formula is a premise. To leading order in the reflection product and the anisotropies D = ε∥ − ε⊥, it gives the angle-dependent free energy per area −k_BT·S·cos(2·theta)/(64πg²) at temperature T. Here S sums D₁D₂/[(ε⊥₁ + 1)²(ε⊥₂ + 1)²] over the Matsubara frequencies, with half weight at zero frequency.
-/

open Real

namespace TorqueBetweenTwoWeaklyBirefringentPlates

/-- With the effective permittivity ef1 = √[s1(p1·cos²(phi) + s1·sin²(phi))], the reflection coefficient ra = (ef1 − 1)/(ef1 + 1) satisfies 1 + ra = ef1(1 − ra), the matching condition for the potential and the normal displacement at the surface. -/
theorem reflection_coefficient_satisfies_boundary_condition (s1 p1 phi ef1 ra : ℝ) (hs1 : 0 < s1) (hp1 : 0 < p1) (hne : ef1 + 1 ≠ 0)
    (eef1 : ef1 = √(s1 * (p1 * (cos phi) ^ 2 + s1 * (sin phi) ^ 2)))
    (era : ra = (ef1 - 1) / (ef1 + 1)) :
    1 + ra = ef1 * (1 - ra) := by
  subst era eef1
  field_simp
  ring

/-- With the factor k_BT·S left out, minus the derivative with respect to theta of the free energy per area −cos(2·theta)/(64πg²) equals −sin(2·theta)/(32πg²), the torque per area without that same factor. -/
theorem torque_from_angular_free_energy (g theta : ℝ) (hg : 0 < g) :
    -deriv (fun theta ↦ (-cos (2 * theta)) / (64 * π * g ^ 2)) theta = (-sin (2 * theta)) / (32 * π * g ^ 2) := by
  have hder : HasDerivAt (fun theta ↦ (-cos (2 * theta)) / (64 * π * g ^ 2)) _ theta :=
    ((hasDerivAt_id' _).const_mul 2).cos.fun_neg.div_const (64 * π * g ^ 2)
  rw [hder.deriv]
  ring

/-- For u > 0 and the assumed frequency dependence of the permittivities, the summand D₁D₂/[(ε⊥₁ + 1)²(ε⊥₂ + 1)²] equals (p1 − s1)(p2 − s2)(1 + u²)²/{[2(1 + u²) + s1 − 1]²[2(1 + u²) + s2 − 1]²}. -/
theorem matsubara_summand_in_single_resonance_model (u s1 p1 s2 p2 : ℝ) (hu : 0 < u) (hs1 : 0 < s1) (hp1 : 0 < p1) (hs2 : 0 < s2)
    (hp2 : 0 < p2)
    (hne : (2 + (s1 - 1) / (1 + u ^ 2)) ^ 2 * (2 + (s2 - 1) / (1 + u ^ 2)) ^ 2 ≠ 0)
    (hne1 : (2 * (1 + u ^ 2) + s1 - 1) ^ 2 * (2 * (1 + u ^ 2) + s2 - 1) ^ 2 ≠ 0) :
    (p1 - s1) * (p2 - s2) / (1 + u ^ 2) ^ 2 / ((2 + (s1 - 1) / (1 + u ^ 2)) ^ 2 * (2 + (s2 - 1) / (1 + u ^ 2)) ^ 2) = (p1 - s1) * (p2 - s2) * (1 + u ^ 2) ^ 2 / ((2 * (1 + u ^ 2) + s1 - 1) ^ 2 * (2 * (1 + u ^ 2) + s2 - 1) ^ 2) := by
  field_simp
  ring

end TorqueBetweenTwoWeaklyBirefringentPlates
